import Mathlib

/-!
# Electropolishing of a rotating n-Si disc in fluoride: the Koutecký–Levich law

An illuminated, rotating n-type silicon disc is electropolished in aqueous HF at a fixed anodic potential. Each dissolved Si atom takes four holes and six HF molecules, and no other reaction carries current. A molar HF flux J to the surface thus gives the current density j = (4/6)FJ, where F is the Faraday constant. The hole supply is assumed ample.

The symbol cc is the bulk HF concentration, ks the first-order rate constant for HF consumption at the surface, and ms the mass-transfer coefficient of HF (its diffusion coefficient divided by the diffusion-layer thickness). All three are positive. At surface concentration cₛ, the reaction consumes the flux ks·cₛ and the liquid delivers ms·(cc − cₛ). In the steady state both equal J. Current densities appear in the theorems divided by F.
-/

open Real

namespace ElectropolishingOfARotatingNSi

/-- At the surface concentration cₛ = ms·cc/(ks + ms), the HF flux ks·cₛ consumed by the reaction equals the flux ms·(cc − cₛ) delivered by the liquid. -/
theorem surface_concentration_balances_reaction_and_transport (ks ms cc : ℝ) (hks : 0 < ks) (hms : 0 < ms) (hcc : 0 < cc) :
    ks * (ms * cc / (ks + ms)) = ms * (cc - ms * cc / (ks + ms)) := by
  field_simp
  ring

/-- The reciprocal of the steady current density, given by j/F = (4/6)·ks·ms·cc/(ks + ms), is the sum of the reciprocals of the kinetic current density, given by j_k/F = (4/6)·ks·cc, and the transport-limited current density, given by j_L/F = (4/6)·ms·cc. -/
theorem koutecky_levich_reciprocal_currents_add (ks ms cc : ℝ) (hks : 0 < ks) (hms : 0 < ms) (hcc : 0 < cc) :
    1 / (4 / 6 * ks * ms * cc / (ks + ms)) = 1 / (4 / 6 * ks * cc) + 1 / (4 / 6 * ms * cc) := by
  field_simp
  ring

end ElectropolishingOfARotatingNSi
